import Mathlib

/-!
# Steady vacancy diffusion across a silicon terrace etched by oxygen

Oxygen etching creates surface vacancies on a silicon terrace at a uniform rate G per area and time. They diffuse with constant coefficient D and vanish only at two straight, parallel, perfectly absorbing steps at x = 0 and x = L, whose motion is neglected. The steady excess vacancy density is n(x) = Gx(L − x)/(2D).

A discrete model divides the terrace of width L into M intervals of width b = L/M, with densities Gb²·j(M − j)/(2D) at the nodes of index j. For M = 2, the single interior node has density GL²/(8D) and lies a distance L/2 from each step. Its cell extends from L/4 to 3L/4, leaving a strip of width L/4 beside each step. Currents are per unit length of step.
-/

open Real

namespace SteadyVacancyDiffusionAcrossASilicon

/-- The second difference in j of j(M − j), the factor that gives the node densities their shape, equals −2. -/
theorem second_difference_of_node_profile_eq_neg_two (j M : ℝ) (hj : 0 < j) (hM : 0 < M) :
    (j + 1) * (M - j - 1) - 2 * j * (M - j) + (j - 1) * (M - j + 1) = -2 := by
  ring

/-- For the parabolic profile, the vacancy current D·n′(0) into the step at x = 0 equals the generation GL/4 in the adjacent strip plus the diffusion current from the middle node, which is D times the density GL²/(8D) divided by the distance L/2. -/
theorem step_current_eq_strip_generation_add_middle_node_current (L D G : ℝ) (hL : 0 < L) (hD : 0 < D) (hG : 0 < G) :
    D * deriv (fun x ↦ G * x * (L - x) / (2 * D)) 0 = G * L / 4 + D * (G * L ^ 2 / (8 * D)) / (L / 2) := by
  have hder : HasDerivAt (fun x ↦ G * x * (L - x) / (2 * D)) _ 0 :=
    (((hasDerivAt_id' _).const_mul G).fun_mul ((hasDerivAt_id' _).const_sub L)).div_const (2 * D)
  rw [hder.deriv]
  field_simp
  ring

end SteadyVacancyDiffusionAcrossASilicon
